import Mathlib

/-!
# Coulomb interaction of two Slater charge clouds

Two spherical Slater charge clouds have normalised densities a³exp(−aρ)/(8π) and b³exp(−bρ)/(8π) at distance ρ from their centres, with positive exponents a, b. Their Coulomb energy is γ, and C = e²/(4πε₀). With w the squared wave number, F_a = a⁴/(w+a²)² is a cloud's Fourier transform. Then γ/C is the inverse transform of 4πF_aF_b/w, found by partial fractions using the functions Y_m(r) whose transforms are 4π/(w+a²)^m. These are evaluated at r, the distance between the centres.

For equal exponents, γ/C = 1/r − Y₁ − a²Y₂ − a⁴Y₃ − a⁶Y₄.

For unequal exponents, γ/C = 1/r − exp(−ar)(P_ab/(2a) + Q_ab/r) − exp(−br)(P_ba/(2b) + Q_ba/r), where P_ab = a²b⁴/(a²−b²)², Q_ab = b⁴(3a²−b²)/(a²−b²)³, and exchanging a and b gives P_ba, Q_ba.

These expressions, Y₁ = exp(−ar)/r and the recursion Y_(m+1) = −(∂Y_m/∂a)/(2ma) are taken as given.
-/

open Real

namespace CoulombInteractionOfTwoSlaterCharge

/-- For equal exponents, F_a²/w splits into the point-charge term 1/w minus the four terms a^(2m−2)/(w + a²)^m, m = 1, …, 4. -/
theorem equal_exponent_partial_fractions (a w : ℝ) (ha : 0 < a) (hw : 0 < w) :
    a ^ 8 / (w * (w + a ^ 2) ^ 4) = 1 / w - 1 / (w + a ^ 2) - a ^ 2 / (w + a ^ 2) ^ 2 - a ^ 4 / (w + a ^ 2) ^ 3 - a ^ 6 / (w + a ^ 2) ^ 4 := by
  field_simp
  ring

/-- The four terms that multiply −exp(−ar) in γ/C for equal exponents add up to 1/r + 11a/16 + 3a²r/16 + a³r²/48. -/
theorem equal_exponent_screening_factor_in_powers_of_r (a r : ℝ) (ha : 0 < a) (hr : 0 < r) :
    1 / r + a / 2 + a * (1 + a * r) / 8 + a * (3 + 3 * a * r + a ^ 2 * r ^ 2) / 48 = 1 / r + 11 * a / 16 + 3 * a ^ 2 * r / 16 + a ^ 3 * r ^ 2 / 48 := by
  ring

/-- For unequal exponents, the partial-fraction coefficients satisfy Q_ab + Q_ba = 1. -/
theorem simple_pole_coefficients_sum_to_one (a b : ℝ) (ha : 0 < a) (hb : 0 < b) (hne : (a ^ 2 - b ^ 2) ^ 3 ≠ 0)
    (hne1 : (b ^ 2 - a ^ 2) ^ 3 ≠ 0) :
    b ^ 4 * (3 * a ^ 2 - b ^ 2) / (a ^ 2 - b ^ 2) ^ 3 + a ^ 4 * (3 * b ^ 2 - a ^ 2) / (b ^ 2 - a ^ 2) ^ 3 = 1 := by
  grind

/-- For unequal exponents, the combination aQ_ab + bQ_ba − P_ab/(2a) − P_ba/(2b), which is the constant term of γ/C at small r, equals ab(a⁵ − 5a³b² + 5a²b³ − b⁵)/(2(a² − b²)³). -/
theorem zero_distance_terms_over_common_denominator (a b : ℝ) (ha : 0 < a) (hb : 0 < b) (hne : (a ^ 2 - b ^ 2) ^ 3 ≠ 0)
    (hne1 : (b ^ 2 - a ^ 2) ^ 3 ≠ 0) (hne2 : 2 * (a ^ 2 - b ^ 2) ^ 2 ≠ 0)
    (hne3 : 2 * (a ^ 2 - b ^ 2) ^ 3 ≠ 0) :
    a * b ^ 4 * (3 * a ^ 2 - b ^ 2) / (a ^ 2 - b ^ 2) ^ 3 + b * a ^ 4 * (3 * b ^ 2 - a ^ 2) / (b ^ 2 - a ^ 2) ^ 3 - a * b ^ 4 / (2 * (a ^ 2 - b ^ 2) ^ 2) - b * a ^ 4 / (2 * (a ^ 2 - b ^ 2) ^ 2) = a * b * (a ^ 5 - 5 * a ^ 3 * b ^ 2 + 5 * a ^ 2 * b ^ 3 - b ^ 5) / (2 * (a ^ 2 - b ^ 2) ^ 3) := by
  grind

/-- The quintic in the numerator of the zero-distance expression for γ/C factorises as (a − b)³(a² + 3ab + b²). -/
theorem zero_distance_quintic_factorisation (a b : ℝ) (ha : 0 < a) (hb : 0 < b) :
    a ^ 5 - 5 * a ^ 3 * b ^ 2 + 5 * a ^ 2 * b ^ 3 - b ^ 5 = (a - b) ^ 3 * (a ^ 2 + 3 * a * b + b ^ 2) := by
  ring

/-- At b = a, the zero-distance expression ab(a² + 3ab + b²)/(2(a + b)³) for γ/C reduces to 5a/16. -/
theorem zero_distance_formula_at_equal_exponents (a : ℝ) (ha : 0 < a) :
    a * a * (a ^ 2 + 3 * a * a + a ^ 2) / (2 * (a + a) ^ 3) = 5 * a / 16 := by
  field_simp
  ring

end CoulombInteractionOfTwoSlaterCharge
